import Mathlib

/-!
# Droplet boundary of an indium adlayer on c-plane GaN

During molecular-beam epitaxy of GaN, indium that is not incorporated accumulates at the constant excess flux j1 in a laterally uniform adlayer with saturation coverage th. At coverage n ≤ th it desorbs at the rate jd·n/th. The saturated adlayer's desorption flux is jd = a1·exp(−e1/(kk·Ts)), with constant prefactor a1, desorption energy e1, Boltzmann's constant kk and absolute substrate temperature Ts. Indium beyond saturation forms droplets. For j1 < a1, they form below the boundary temperature T_b = e1/(kk·l1), where l1 = ln(a1/j1); at T_b, jd equals j1.

Further, tt is time, n0 the initial coverage and ds a rise in substrate temperature. Multiplying the excess flux by r and the prefactor by a lowers l1 by v1 = ln(r/a), and uu = v1/l1. The variables are taken positive.
-/

open Real

namespace DropletBoundaryOfAnIndiumAdlayer

/-- The coverage n = th·j1/jd + (n0 − th·j1/jd)·exp(−tt·jd/th) satisfies the indium balance of the unsaturated adlayer, dn/dtt = j1 − jd·n/th. -/
theorem exponential_relaxation_solves_adlayer_balance (j1 jd th n0 tt : ℝ) (hj1 : 0 < j1) (hjd : 0 < jd) (hth : 0 < th) (hn0 : 0 < n0)
    (htt : 0 < tt) :
    deriv (fun tt ↦ th * j1 / jd + (n0 - th * j1 / jd) * exp ((-tt) * jd / th)) tt = j1 - jd * (th * j1 / jd + (n0 - th * j1 / jd) * exp ((-tt) * jd / th)) / th := by
  have hder : HasDerivAt (fun tt ↦ th * j1 / jd + (n0 - th * j1 / jd) * exp ((-tt) * jd / th)) _ tt :=
    ((((hasDerivAt_id' _).fun_neg.mul_const jd).div_const th).exp.const_mul (n0 - th * j1 / jd)).const_add (th * j1 / jd)
  rw [hder.deriv]
  field_simp
  ring

/-- At fixed desorption energy and prefactor, the boundary temperature responds to the excess flux as j1·∂T_b/∂j1 = T_b/ln(a1/j1), provided the logarithm is nonzero. -/
theorem boundary_temperature_log_derivative_in_excess_flux (e1 kk a1 j1 : ℝ) (he1 : 0 < e1) (hkk : 0 < kk) (ha1 : 0 < a1) (hj1 : 0 < j1)
    (hne : kk * log (a1 / j1) ≠ 0) (hne1 : log (a1 / j1) ≠ 0) :
    j1 * deriv (fun j1 ↦ e1 / (kk * log (a1 / j1))) j1 = e1 / (kk * log (a1 / j1)) / log (a1 / j1) := by
  have hder : HasDerivAt (fun j1 ↦ e1 / (kk * log (a1 / j1))) _ j1 :=
    (hasDerivAt_const _ e1).fun_div ((((hasDerivAt_const _ a1).fun_div (hasDerivAt_id' _) (by positivity)).log (by positivity)).const_mul kk) hne
  rw [hder.deriv]
  field_simp
  ring

/-- At fixed desorption energy and excess flux, the boundary temperature responds to the prefactor as a1·∂T_b/∂a1 = −T_b/ln(a1/j1), provided the logarithm is nonzero. -/
theorem boundary_temperature_log_derivative_in_prefactor (e1 kk a1 j1 : ℝ) (he1 : 0 < e1) (hkk : 0 < kk) (ha1 : 0 < a1) (hj1 : 0 < j1)
    (hne : kk * log (a1 / j1) ≠ 0) (hne1 : log (a1 / j1) ≠ 0) :
    a1 * deriv (fun a1 ↦ e1 / (kk * log (a1 / j1))) a1 = (-(e1 / (kk * log (a1 / j1)))) / log (a1 / j1) := by
  have hder : HasDerivAt (fun a1 ↦ e1 / (kk * log (a1 / j1))) _ a1 :=
    (hasDerivAt_const _ e1).fun_div ((((hasDerivAt_id' _).div_const j1).log (by positivity)).const_mul kk) hne
  rw [hder.deriv]
  field_simp
  ring

/-- When the logarithm l1 is lowered to a nonzero value l1 − v1 at fixed desorption energy, T_b = e1/(kk·l1) changes by T_b·(v1/l1)/(1 − v1/l1). -/
theorem boundary_temperature_finite_shift (e1 kk l1 v1 : ℝ) (he1 : 0 < e1) (hkk : 0 < kk) (hl1 : 0 < l1) (hv1 : 0 < v1)
    (hne : kk * (l1 - v1) ≠ 0) (hne1 : 1 - v1 / l1 ≠ 0) :
    e1 / (kk * (l1 - v1)) - e1 / (kk * l1) = e1 / (kk * l1) * (v1 / l1) / (1 - v1 / l1) := by
  grind

/-- For positive uu ≠ 1, the relative shift uu/(1 − uu) of the boundary temperature minus its first-order estimate uu equals uu²/(1 − uu). -/
theorem relative_boundary_shift_minus_first_order_estimate (uu : ℝ) (huu : 0 < uu) (hne : 1 - uu ≠ 0) :
    uu / (1 - uu) - uu = uu ^ 2 / (1 - uu) := by
  field_simp
  ring

/-- The derivative of the logarithm of the saturated adlayer's desorption flux with respect to the substrate temperature Ts is e1/(kk·Ts²). -/
theorem temperature_derivative_of_log_desorption_flux (e1 kk a1 Ts : ℝ) (he1 : 0 < e1) (hkk : 0 < kk) (ha1 : 0 < a1) (hTs : 0 < Ts) :
    deriv (fun Ts ↦ log (a1 * exp ((-e1) / (kk * Ts)))) Ts = e1 / (kk * Ts ^ 2) := by
  have hder : HasDerivAt (fun Ts ↦ log (a1 * exp ((-e1) / (kk * Ts)))) _ Ts :=
    (((hasDerivAt_const _ (-e1)).fun_div ((hasDerivAt_id' _).const_mul kk) (by positivity)).exp.const_mul a1).log (by positivity)
  rw [hder.deriv]
  field_simp
  ring

/-- Raising the substrate temperature from Ts to Ts + ds increases the exponent −e1/(kk·Ts) of the desorption flux by ds/(w·(1 + ds/Ts)), where w = kk·Ts²/e1. -/
theorem desorption_exponent_change_on_heating (e1 kk Ts ds : ℝ) (he1 : 0 < e1) (hkk : 0 < kk) (hTs : 0 < Ts) (hds : 0 < ds) :
    e1 / (kk * Ts) - e1 / (kk * (Ts + ds)) = ds / (kk * Ts ^ 2 / e1 * (1 + ds / Ts)) := by
  field_simp
  ring

end DropletBoundaryOfAnIndiumAdlayer
